import Mathlib

/-!
# Longitudinal magnetisation in a train of identical pulses with spoiling

A resonance line has equilibrium magnetisation M0 along z. Identical instantaneous pulses rotate the magnetisation about y by the angle b and repeat with repetition time TR. Just before each pulse the transverse magnetisation is zero everywhere (spoiling, which leaves Mz unchanged), so a pulse turns the longitudinal magnetisation m present just before it into m cos b. Between pulses Mz obeys the Bloch equation dMz/dt = (M0 − Mz)/tau, where tau is the constant longitudinal relaxation time T₁.

The variable t is the time since the pulse, and Mzt is the value at time t of the recovery curve M0 + (m cos b − M0) exp(−t/tau). Further, x = TR/tau, and Ee stands for the relaxation factor E₁ = exp(−x). The symbol minf is the steady-state longitudinal magnetisation just before a pulse, divided by M0.
-/

open Real

namespace LongitudinalMagnetisationInATrainOf

/-- The recovery curve Mzt = M0 + (m cos b − M0) exp(−t/tau) has the time derivative (M0 − Mzt)/tau, so it satisfies the longitudinal Bloch equation. -/
theorem recovery_curve_satisfies_bloch_equation (b t tau M0 m Mzt : ℝ) (hb : 0 < b) (ht : 0 < t) (htau : 0 < tau) (hM0 : 0 < M0)
    (eMzt : Mzt = M0 + (m * cos b - M0) * exp ((-t) / tau)) :
    deriv (fun t ↦ M0 + (m * cos b - M0) * exp ((-t) / tau)) t = (M0 - Mzt) / tau := by
  subst eMzt
  have hder : HasDerivAt (fun t ↦ M0 + (m * cos b - M0) * exp ((-t) / tau)) _ t :=
    (((hasDerivAt_id' _).fun_neg.div_const tau).exp.const_mul (m * cos b - M0)).const_add M0
  rw [hder.deriv]
  ring

/-- At t = 0 the recovery curve equals m cos b, the longitudinal magnetisation left by the pulse. -/
theorem recovery_curve_starts_at_post_pulse_value (b tau M0 m : ℝ) (hb : 0 < b) (htau : 0 < tau) (hM0 : 0 < M0) :
    M0 + (m * cos b - M0) * exp ((-0) / tau) = m * cos b := by
  norm_num

/-- At t = x·tau, one repetition time after the pulse, the recovery curve equals exp(−x) cos b · m + M0 (1 − exp(−x)). -/
theorem recovery_curve_after_one_repetition_time (b x tau M0 m : ℝ) (hb : 0 < b) (hx : 0 < x) (htau : 0 < tau) (hM0 : 0 < M0) :
    M0 + (m * cos b - M0) * exp ((-(x * tau)) / tau) = exp (-x) * cos b * m + M0 * (1 - exp (-x)) := by
  field_simp
  ring

/-- If 1 − Ee cos b is nonzero, the value minf = (1 − Ee)/(1 − Ee cos b) is unchanged by one cycle of pulse and recovery, written in units of M0: Ee cos b · minf + 1 − Ee = minf. -/
theorem steady_state_is_fixed_point_of_pulse_recursion (b Ee minf : ℝ) (hb : 0 < b) (hEe : 0 < Ee) (hne : 1 - Ee * cos b ≠ 0)
    (eminf : minf = (1 - Ee) / (1 - Ee * cos b)) :
    Ee * cos b * minf + 1 - Ee = minf := by
  subst eminf
  field_simp
  ring

end LongitudinalMagnetisationInATrainOf
